import Mathlib

/-!
# Generating polynomials for the autocorrelation and mean-square displacement of a four-frame record

Autocorrelations and mean-square displacements (MSD) of a simulated trajectory are averages over all time origins. Here the record has four equally spaced frames with real samples y0, y1, y2, y3, read as one velocity component or as one-dimensional positions. At lag m, R(m) = Σₖ yₖyₖ₊ₘ is the unnormalized autocorrelation, and Σₖ (yₖ₊ₘ − yₖ)² = (4 − m)·MSD(m); both sums run over the 4 − m available pairs.

The variable z is a positive real number whose powers sort pairs by lag. With k = 0,…,3, define A(z) = Σ yₖzᵏ, U(z) = Σ yₖ²zᵏ and W(z) = Σ zᵏ. The symbols Az, Uz, Wz are their values at z, and Ainv, Uinv, Winv their values at 1/z. Hz is H(z) = U(z)W(1/z) + W(z)U(1/z). The variable w is a constant subtracted from every position.
-/

open Real

namespace GeneratingPolynomialsForTheAutocorrelationAnd

/-- For four samples, z³A(z)A(1/z) is a polynomial in which the autocorrelation sum R(m) multiplies z³⁺ᵐ and z³⁻ᵐ, for m = 0, 1, 2, 3. -/
theorem polynomial_product_generates_autocorrelation_sums (z y0 y1 y2 y3 Ainv Az : ℝ) (hz : 0 < z)
    (eAinv : Ainv = y0 + y1 / z + y2 / z ^ 2 + y3 / z ^ 3)
    (eAz : Az = y0 + y1 * z + y2 * z ^ 2 + y3 * z ^ 3) :
    z ^ 3 * Az * Ainv = (y0 ^ 2 + y1 ^ 2 + y2 ^ 2 + y3 ^ 2) * z ^ 3 + (y0 * y1 + y1 * y2 + y2 * y3) * (z ^ 4 + z ^ 2) + (y0 * y2 + y1 * y3) * (z ^ 5 + z) + y0 * y3 * (z ^ 6 + 1) := by
  subst eAz eAinv
  field_simp
  ring

/-- For four positions on a line, H(z) − 2A(z)A(1/z) equals the sum over lags m = 1, 2, 3 of (zᵐ + z⁻ᵐ) times the sum of squared displacements at lag m. -/
theorem generating_function_of_squared_displacements (z y0 y1 y2 y3 Ainv Az Uinv Uz Winv Wz Hz : ℝ) (hz : 0 < z)
    (eAinv : Ainv = y0 + y1 / z + y2 / z ^ 2 + y3 / z ^ 3)
    (eAz : Az = y0 + y1 * z + y2 * z ^ 2 + y3 * z ^ 3)
    (eUinv : Uinv = y0 ^ 2 + y1 ^ 2 / z + y2 ^ 2 / z ^ 2 + y3 ^ 2 / z ^ 3)
    (eUz : Uz = y0 ^ 2 + y1 ^ 2 * z + y2 ^ 2 * z ^ 2 + y3 ^ 2 * z ^ 3)
    (eWinv : Winv = 1 + 1 / z + 1 / z ^ 2 + 1 / z ^ 3) (eWz : Wz = 1 + z + z ^ 2 + z ^ 3)
    (eHz : Hz = Uz * Winv + Wz * Uinv) :
    Hz - 2 * Az * Ainv = ((y1 - y0) ^ 2 + (y2 - y1) ^ 2 + (y3 - y2) ^ 2) * (z + 1 / z) + ((y2 - y0) ^ 2 + (y3 - y1) ^ 2) * (z ^ 2 + 1 / z ^ 2) + (y3 - y0) ^ 2 * (z ^ 3 + 1 / z ^ 3) := by
  subst eHz eWz eWinv eUz eUinv eAz eAinv
  field_simp
  ring

/-- The derivative of Σₖ (yₖ − w)² with respect to w vanishes when w is the time-averaged position (y0 + y1 + y2 + y3)/4. The equation is written with z added to both sides. -/
theorem sum_of_squared_shifted_positions_stationary_at_mean (z y0 y1 y2 y3 : ℝ) (hz : 0 < z) :
    deriv (fun w ↦ (y0 - w) ^ 2 + (y1 - w) ^ 2 + (y2 - w) ^ 2 + (y3 - w) ^ 2) ((y0 + y1 + y2 + y3) / 4) + z = z := by
  have hder : HasDerivAt (fun w ↦ (y0 - w) ^ 2 + (y1 - w) ^ 2 + (y2 - w) ^ 2 + (y3 - w) ^ 2) _ ((y0 + y1 + y2 + y3) / 4) :=
    (((((hasDerivAt_id' _).const_sub y0).fun_pow 2).fun_add (((hasDerivAt_id' _).const_sub y1).fun_pow 2)).fun_add (((hasDerivAt_id' _).const_sub y2).fun_pow 2)).fun_add (((hasDerivAt_id' _).const_sub y3).fun_pow 2)
  rw [hder.deriv]
  ring

end GeneratingPolynomialsForTheAutocorrelationAnd
